import Mathlib

/-!
# Electron–phonon self-energy in a band with edges

An electron couples to one Einstein phonon mode at zero temperature. The density of states is constant between two band edges and zero outside. The coupling does not depend on momentum or energy, vertex corrections are neglected, and the electron propagator inside the self-energy is the bare one.

Os is the mode energy, and As and Bs are the distances of the upper and lower band edges from the Fermi energy. ls is the dimensionless coupling λ = 2∫ α²F(Ω)/Ω dΩ, where α²F is the Eliashberg function. w is the electron energy measured from the Fermi energy. rs is the fraction by which the band edges reduce the mass enhancement m*/m − 1 from its value ls in an infinite flat band.
-/

open Real

namespace ElectronPhononSelfEnergyInA

/-- For the given real part of the self-energy in a band with edges, the negative of its slope at the Fermi energy is the coupling ls times 1 − rs. -/
theorem neg_deriv_re_self_energy_at_fermi_energy (ls Os As Bs rs : ℝ) (hls : 0 < ls) (hOs : 0 < Os) (hAs : 0 < As) (hBs : 0 < Bs)
    (hne : Os - 0 ≠ 0) (hne1 : As + Os - 0 ≠ 0)
    (ers : rs = Os / 2 * (1 / (As + Os) + 1 / (Bs + Os))) :
    -deriv (fun w ↦ (-(ls * Os / 2)) * (log ((Os + w) / (Os - w)) - log ((Bs + Os + w) / (As + Os - w)))) 0 = ls * (1 - rs) := by
  subst ers
  have hder : HasDerivAt (fun w ↦ (-(ls * Os / 2)) * (log ((Os + w) / (Os - w)) - log ((Bs + Os + w) / (As + Os - w)))) _ 0 :=
    (((((hasDerivAt_id' _).const_add Os).fun_div ((hasDerivAt_id' _).const_sub Os) (by positivity)).log (by positivity)).fun_sub ((((hasDerivAt_id' _).const_add (Bs + Os)).fun_div ((hasDerivAt_id' _).const_sub (As + Os)) (by positivity)).log (by positivity))).const_mul (-(ls * Os / 2))
  rw [hder.deriv]
  field_simp
  ring

/-- The derivative of the lost fraction with respect to the mode energy, taken at zero mode energy, is half the sum of the inverse distances of the two band edges from the Fermi energy. -/
theorem deriv_lost_fraction_at_zero_mode_energy (As Bs : ℝ) (hAs : 0 < As) (hBs : 0 < Bs) (hne : As + 0 ≠ 0) (hne1 : Bs + 0 ≠ 0) :
    deriv (fun Os ↦ Os / 2 * (1 / (As + Os) + 1 / (Bs + Os))) 0 = (1 / As + 1 / Bs) / 2 := by
  have hder : HasDerivAt (fun Os ↦ Os / 2 * (1 / (As + Os) + 1 / (Bs + Os))) _ 0 :=
    ((hasDerivAt_id' _).div_const 2).fun_mul (((hasDerivAt_const _ 1).fun_div ((hasDerivAt_id' _).const_add As) (by positivity)).fun_add ((hasDerivAt_const _ 1).fun_div ((hasDerivAt_id' _).const_add Bs) (by positivity)))
  rw [hder.deriv]
  ring

end ElectronPhononSelfEnergyInA
